import Mathlib

/-!
# Silicon oxidation with simultaneous oxide removal

A planar oxide film of thickness x grows on silicon by quasi-steady oxidant transport and a first-order interface reaction, while its outer surface is removed at a rate k independent of x. With constant coefficients, dx/dt = B/(2x + A) − k, where B is the parabolic rate constant and B/A the linear one. In the thickness deficit, x is the thickness reached at time t without removal, so x² + Ax = Bt.

For oxidation by water vapour at pressure p in H₂ of fixed pressure, water dissolves as molecules by Henry's law, with A fixed. Oxide is lost as SiO, formed at surface equilibrium with H₂ and H₂O and carried off through a fixed mass-transfer coefficient into SiO-free gas. Then B = b1·p and k = c1/p, with b1 and c1 independent of p.
-/

open Real

namespace SiliconOxidationWithSimultaneousOxideRemoval

/-- The derivative of dt/dx = 1/(B/(2x + A) − k) with respect to the removal rate k, at fixed x and at k = 0, is (2x + A)²/B². -/
theorem deriv_time_per_thickness_at_zero_removal (x A B : ℝ) (hx : 0 < x) (hA : 0 < A) (hB : 0 < B) (hne : B / (2 * x + A) - 0 ≠ 0) :
    deriv (fun k ↦ 1 / (B / (2 * x + A) - k)) 0 = (2 * x + A) ^ 2 / B ^ 2 := by
  have hder : HasDerivAt (fun k ↦ 1 / (B / (2 * x + A) - k)) _ 0 :=
    (hasDerivAt_const _ 1).fun_div ((hasDerivAt_id' _).const_sub (B / (2 * x + A))) (by positivity)
  rw [hder.deriv]
  grind

/-- Two expressions for the first-order thickness deficit divided by kt are equal. The second is 2/3 plus A²/(3(2x + A)(x + A)). -/
theorem first_order_thickness_deficit_ratio_eq (x A : ℝ) (hx : 0 < x) (hA : 0 < A) :
    ((2 * x + A) ^ 3 - A ^ 3) / (6 * (2 * x + A) * (x ^ 2 + A * x)) = 2 / 3 + A ^ 2 / (3 * (2 * x + A) * (x + A)) := by
  field_simp
  ring

/-- With B = b1·p and k = c1/p, the limiting-thickness expression B/(2k) − A/2 equals (A/2)(p²/p_c² − 1), where p_c² = c1·A/b1 is the square of the threshold pressure. -/
theorem limiting_thickness_eq_of_water_pressure (A p b1 c1 : ℝ) (hA : 0 < A) (hp : 0 < p) (hb1 : 0 < b1) (hc1 : 0 < c1) :
    b1 * p / (2 * c1 / p) - A / 2 = A / 2 * (p ^ 2 / (c1 * A / b1) - 1) := by
  field_simp

end SiliconOxidationWithSimultaneousOxideRemoval
